import Mathlib

/-!
# Ion fluxes and transport numbers in a charged layer

A porous layer with uniform fixed negative charge holds pore water with the ideal, univalent cations and anions of a salt. The mobile ions together balance the fixed charge, and the pore water does not flow. X is the magnitude of the fixed charge, in moles of elementary charge per volume of pore water. At a given position x in the layer, a is the concentration of a brine that would be in Donnan equilibrium with the pore water there. cpa and cma are the cation and anion concentrations in the pore water, and sa is their sum. Dp and Dm are the diffusion coefficients of cation and anion, and U = (Dp − Dm)/(Dp + Dm). g is the derivative with respect to x of either ion concentration, and fgrad that of the reduced potential Fφ/(RT). r stands for the ratio X/sa.
-/

open Real

namespace IonFluxesAndTransportNumbersIn

/-- If the reduced potential has the gradient −2Ug/(sa + UX), the Nernst–Planck fluxes of cation and anion are equal. -/
theorem cation_flux_eq_anion_flux (X a Dp Dm g sa cma cpa U fgrad : ℝ) (hX : 0 < X) (ha : 0 < a) (hDp : 0 < Dp)
    (hDm : 0 < Dm) (hg : 0 < g) (hne : sa + U * X ≠ 0) (esa : sa = √(X ^ 2 + 4 * a ^ 2))
    (ecma : cma = (sa - X) / 2) (ecpa : cpa = (sa + X) / 2) (eU : U = (Dp - Dm) / (Dp + Dm))
    (efgrad : fgrad = (-U) * 2 * g / (sa + U * X)) :
    (-Dp) * (g + cpa * fgrad) = (-Dm) * (g - cma * fgrad) := by
  subst efgrad eU ecpa ecma esa
  grind

/-- The transport number of the cation minus that of the anion, (Dp·cpa − Dm·cma)/(Dp·cpa + Dm·cma), equals (X + U·sa)/(sa + UX). -/
theorem transport_number_difference_eq (X a Dp Dm U sa cma cpa : ℝ) (hX : 0 < X) (ha : 0 < a) (hDp : 0 < Dp) (hDm : 0 < Dm)
    (hne : Dp * cpa + Dm * cma ≠ 0) (hne1 : sa + U * X ≠ 0) (eU : U = (Dp - Dm) / (Dp + Dm))
    (esa : sa = √(X ^ 2 + 4 * a ^ 2)) (ecma : cma = (sa - X) / 2) (ecpa : cpa = (sa + X) / 2) :
    (Dp * cpa - Dm * cma) / (Dp * cpa + Dm * cma) = (X + U * sa) / (sa + U * X) := by
  subst ecpa ecma esa eU
  field_simp
  ring

/-- The difference of the transport numbers, written as (r + U)/(1 + Ur), has the derivative (1 − U²)/(1 + Ur)² with respect to r at fixed diffusion coefficients. -/
theorem deriv_transport_number_difference (Dp Dm r U : ℝ) (hDp : 0 < Dp) (hDm : 0 < Dm) (hr : 0 < r)
    (hne : 1 + (Dp - Dm) / (Dp + Dm) * r ≠ 0) (hne1 : (1 + U * r) ^ 2 ≠ 0)
    (eU : U = (Dp - Dm) / (Dp + Dm)) :
    deriv (fun r ↦ (r + (Dp - Dm) / (Dp + Dm)) / (1 + (Dp - Dm) / (Dp + Dm) * r)) r = (1 - U ^ 2) / (1 + U * r) ^ 2 := by
  subst eU
  have hder : HasDerivAt (fun r ↦ (r + (Dp - Dm) / (Dp + Dm)) / (1 + (Dp - Dm) / (Dp + Dm) * r)) _ r :=
    ((hasDerivAt_id' _).add_const ((Dp - Dm) / (Dp + Dm))).fun_div (((hasDerivAt_id' _).const_mul ((Dp - Dm) / (Dp + Dm))).const_add 1) hne
  rw [hder.deriv]
  ring

end IonFluxesAndTransportNumbersIn
